import Mathlib

/-!
# Stress-assisted removal of silicate groups with finite site recovery

A ceria abrasive removes silicate groups from silicon dioxide. Contacts of length l slide at speed V and reach a surface site after equal sliding distances L > l. Under a contact, a ready group is removed at the rate k = k₀ exp(sv/(k_B T)), with stress s and activation volume v. Between contacts, a newly exposed group becomes ready at the rate r, independent of s and V.

Here a = kl/V and b = r(L − l)/V. In the steady state, a site is ready when a contact arrives with probability f = (1 − e⁻ᵇ)/(1 − e⁻ᵃ⁻ᵇ). The removal rate is f times that for always-ready sites, and x stands for 1/f − 1.

Further, y is the stress s, w = v/(k_B T), k1 = k₀l and P = r(L − l). The high-speed plateau of the removal rate is proportional to κP/(κ + P), with κ = kl = k1 exp(yw).
-/

open Real

namespace StressAssistedRemovalOfSilicateGroups

/-- The reciprocal of the steady-state probability that a site is ready when a contact arrives equals 1 + (1 − e⁻ᵃ)/(eᵇ − 1). -/
theorem inverse_ready_probability_eq_one_add_correction (a b : ℝ) (ha : 0 < a) (hb : 0 < b) (hne : 1 - exp (-b) ≠ 0) (hne1 : exp b - 1 ≠ 0) :
    (1 - exp ((-a) - b)) / (1 - exp (-b)) = 1 + (1 - exp (-a)) / (exp b - 1) := by
  simp only [Real.exp_add, Real.exp_sub, Real.exp_neg]
  field_simp
  ring

/-- The factor 1/(1 + x), by which incomplete recovery lowers the removal rate, equals 1 − x plus the remainder x²/(1 + x). -/
theorem rate_reduction_factor_eq_first_correction_add_remainder (x : ℝ) (hx : 0 < x) :
    1 / (1 + x) = 1 - x + x ^ 2 / (1 + x) := by
  field_simp
  ring

/-- The derivative of the logarithm of κP/(κ + P), to which the plateau removal rate is proportional, with respect to the stress y is w/(1 + κ/P), where κ = k1 exp(yw). -/
theorem deriv_log_plateau_rate_wrt_stress (P w y k1 : ℝ) (hP : 0 < P) (hw : 0 < w) (hy : 0 < y) (hk1 : 0 < k1) :
    deriv (fun y ↦ log (k1 * exp (y * w) * P / (k1 * exp (y * w) + P))) y = w / (1 + k1 * exp (y * w) / P) := by
  have hder : HasDerivAt (fun y ↦ log (k1 * exp (y * w) * P / (k1 * exp (y * w) + P))) _ y :=
    (((((hasDerivAt_id' _).mul_const w).exp.const_mul k1).mul_const P).fun_div ((((hasDerivAt_id' _).mul_const w).exp.const_mul k1).add_const P) (by positivity)).log (by positivity)
  rw [hder.deriv]
  field_simp
  ring

end StressAssistedRemovalOfSilicateGroups
